import Mathlib

/-!
# Shunt peaking with a coil that has its own capacitance

An ideal current source drives a linear load of impedance Z: a capacitance C in parallel with a branch made of a resistor R and a lossless coil of inductance L in series. The coil's own capacitance Cₚ lies in parallel with L. All element values are independent of frequency. At angular frequency ω, the dimensionless variables are m = L/(R²C), k = Cₚ/C and u = (ωRC)².

The theorems take as given the response |Z/R|² = A/B, where A = (1−mku)² + m²u and B = (1−m(1+k)u)² + u(1−mku)². The 3 dB band edge is the lowest frequency at which |Z/R|² = 1/2, that is, B−2A = 0. For a pure inductance (k = 0), B−2A is written F₀(u,m). At any one frequency away from self-resonance (mku = 1), the coil acts as a pure inductance with effective parameter mₑ = m/(1−mku).
-/

open Real

namespace ShuntPeakingWithACoilThat

/-- For a pure inductance, the denominator of |Z/R|² minus twice its numerator is the band-edge polynomial F₀(u,m) = m²u² + (1 − 2m − 2m²)u − 1. -/
theorem pure_inductance_band_edge_polynomial (m u : ℝ) (hm : 0 < m) (hu : 0 < u) :
    1 + (1 - 2 * m) * u + m ^ 2 * u ^ 2 - 2 * (1 + m ^ 2 * u) = m ^ 2 * u ^ 2 + (1 - 2 * m - 2 * m ^ 2) * u - 1 := by
  ring

/-- For u ≠ 2, completing the square in m writes F₀(u,m) as u(u − 2)(m − 1/(u − 2))² plus the term (u² − 4u + 2)/(u − 2), which does not contain m. -/
theorem band_edge_polynomial_completed_square (m u : ℝ) (hm : 0 < m) (hu : 0 < u) (hne : u - 2 ≠ 0) :
    m ^ 2 * u ^ 2 + (1 - 2 * m - 2 * m ^ 2) * u - 1 = u * (u - 2) * (m - 1 / (u - 2)) ^ 2 + (u ^ 2 - 4 * u + 2) / (u - 2) := by
  field_simp
  ring

/-- At fixed m and u, the derivative of the effective inductance parameter mₑ with respect to k is m²u at k = 0. -/
theorem effective_inductance_slope_at_zero_coil_capacitance (m u : ℝ) (hm : 0 < m) (hu : 0 < u) (hne : 1 - m * 0 * u ≠ 0) :
    deriv (fun k ↦ m / (1 - m * k * u)) 0 = m ^ 2 * u := by
  have hder : HasDerivAt (fun k ↦ m / (1 - m * k * u)) _ 0 :=
    (hasDerivAt_const _ m).fun_div ((((hasDerivAt_id' _).const_mul m).mul_const u).const_sub 1) (by positivity)
  rw [hder.deriv]
  ring

/-- With coil capacitance, B − A = (1 − 2m − m²)u + (m²(1 + 2k) − 2mk)u² + m²k²u³. The coefficient of u does not contain k. -/
theorem response_denominator_minus_numerator (m k u : ℝ) (hm : 0 < m) (hk : 0 < k) (hu : 0 < u) :
    (1 - m * (1 + k) * u) ^ 2 + u * (1 - m * k * u) ^ 2 - ((1 - m * k * u) ^ 2 + m ^ 2 * u) = (1 - 2 * m - m ^ 2) * u + (m ^ 2 * (1 + 2 * k) - 2 * m * k) * u ^ 2 + m ^ 2 * k ^ 2 * u ^ 3 := by
  ring

/-- The derivative of |Z/R|² = A/B with respect to u at u = 0 is −(1 − 2m − m²), independent of the capacitance ratio k. -/
theorem low_frequency_slope_independent_of_coil_capacitance (m k : ℝ) (hm : 0 < m) (hk : 0 < k)
    (hne : (1 - m * (1 + k) * 0) ^ 2 + 0 * (1 - m * k * 0) ^ 2 ≠ 0) :
    deriv (fun u ↦ ((1 - m * k * u) ^ 2 + m ^ 2 * u) / ((1 - m * (1 + k) * u) ^ 2 + u * (1 - m * k * u) ^ 2)) 0 = -(1 - 2 * m - m ^ 2) := by
  have hder : HasDerivAt (fun u ↦ ((1 - m * k * u) ^ 2 + m ^ 2 * u) / ((1 - m * (1 + k) * u) ^ 2 + u * (1 - m * k * u) ^ 2)) _ 0 :=
    (((((hasDerivAt_id' _).const_mul (m * k)).const_sub 1).fun_pow 2).fun_add ((hasDerivAt_id' _).const_mul (m ^ 2))).fun_div (((((hasDerivAt_id' _).const_mul (m * (1 + k))).const_sub 1).fun_pow 2).fun_add ((hasDerivAt_id' _).fun_mul ((((hasDerivAt_id' _).const_mul (m * k)).const_sub 1).fun_pow 2))) (by positivity)
  rw [hder.deriv]
  ring

/-- For the maximally flat design m = √2 − 1, the difference B − A equals m²u²(1 − 2√2·k + k²u). -/
theorem flat_design_denominator_minus_numerator (k u : ℝ) (hk : 0 < k) (hu : 0 < u) :
    (1 - (√2 - 1) * (1 + k) * u) ^ 2 + u * (1 - (√2 - 1) * k * u) ^ 2 - ((1 - (√2 - 1) * k * u) ^ 2 + (√2 - 1) ^ 2 * u) = (√2 - 1) ^ 2 * u ^ 2 * (1 - 2 * √2 * k + k ^ 2 * u) := by
  grind

/-- With coil capacitance, the band-edge expression B − 2A is the cubic m²k²u³ + (m²(1 + 2k − k²) − 2mk)u² + (1 − 2m − 2m² + 2mk)u − 1. -/
theorem band_edge_cubic_with_coil_capacitance (m k u : ℝ) (hm : 0 < m) (hk : 0 < k) (hu : 0 < u) :
    (1 - m * (1 + k) * u) ^ 2 + u * (1 - m * k * u) ^ 2 - 2 * ((1 - m * k * u) ^ 2 + m ^ 2 * u) = m ^ 2 * k ^ 2 * u ^ 3 + (m ^ 2 * (1 + 2 * k - k ^ 2) - 2 * m * k) * u ^ 2 + (1 - 2 * m - 2 * m ^ 2 + 2 * m * k) * u - 1 := by
  ring

/-- Away from self-resonance, the band-edge cubic equals (1 − mku)² times the pure-inductance polynomial F₀(u,mₑ), taken at the effective inductance parameter. -/
theorem band_edge_cubic_from_effective_inductance (m k u : ℝ) (hm : 0 < m) (hk : 0 < k) (hu : 0 < u) (hne : 1 - m * k * u ≠ 0) :
    (1 - m * k * u) ^ 2 * ((m / (1 - m * k * u)) ^ 2 * u ^ 2 + (1 - 2 * m / (1 - m * k * u) - 2 * (m / (1 - m * k * u)) ^ 2) * u - 1) = m ^ 2 * k ^ 2 * u ^ 3 + (m ^ 2 * (1 + 2 * k - k ^ 2) - 2 * m * k) * u ^ 2 + (1 - 2 * m - 2 * m ^ 2 + 2 * m * k) * u - 1 := by
  field_simp
  ring

/-- The pure-inductance band-edge polynomial satisfies u·∂F₀/∂u − F₀ = 1 + m²u², with the derivative taken at fixed m. -/
theorem band_edge_polynomial_derivative_identity (m u : ℝ) (hm : 0 < m) (hu : 0 < u) :
    u * deriv (fun u ↦ m ^ 2 * u ^ 2 + (1 - 2 * m - 2 * m ^ 2) * u - 1) u - (m ^ 2 * u ^ 2 + (1 - 2 * m - 2 * m ^ 2) * u - 1) = 1 + m ^ 2 * u ^ 2 := by
  have hder : HasDerivAt (fun u ↦ m ^ 2 * u ^ 2 + (1 - 2 * m - 2 * m ^ 2) * u - 1) _ u :=
    ((((hasDerivAt_id' _).fun_pow 2).const_mul (m ^ 2)).fun_add ((hasDerivAt_id' _).const_mul (1 - 2 * m - 2 * m ^ 2))).sub_const 1
  rw [hder.deriv]
  ring

end ShuntPeakingWithACoilThat
